import Mathlib

/-!
# Double-well lattice model: the well shape and the Landau terms of the displacive limit

Each cell of a classical three-dimensional lattice has one scalar displacement, coupled harmonically to other cells. At displacement x1 the on-site double-well potential is −sa·x1²/2 + sb·x1⁴/4, with sa and sb positive and independent of temperature.

Shallow wells give a displacive transition at a temperature T_d. They are treated with a Gaussian trial distribution of mean displacement uu and variance δ². At zero field and fixed δ², the terms of the averaged potential that contain uu are −sa·uu²/2 + sb·(uu⁴ + 6·uu²·δ²)/4. The reduced temperature is ts = (T − T_d)/T_d. In the limit where sa is negligible against the total coupling stiffness of a site, the variance tends to δ² = sa·(1 + ts)/(3·sb). This value is taken as a premise.
-/

open Real

namespace DoubleWellLatticeModelTheWell

/-- The double-well potential equals (sb/4)·(x1² − sa/sb)² minus the constant sa²/(4·sb), which is the barrier height. -/
theorem double_well_completed_square (x1 sa sb : ℝ) (hsa : 0 < sa) (hsb : 0 < sb) :
    (-sa) * x1 ^ 2 / 2 + sb * x1 ^ 4 / 4 = sb / 4 * (x1 ^ 2 - sa / sb) ^ 2 - sa ^ 2 / (4 * sb) := by
  field_simp
  ring

/-- For positive uu and ts, with the variance set to sa·(1 + ts)/(3·sb), the terms of the Gaussian-averaged potential that contain uu add up to the Landau form sa·ts·uu²/2 + sb·uu⁴/4. -/
theorem averaged_potential_terms_take_landau_form (sa sb uu ts : ℝ) (hsa : 0 < sa) (hsb : 0 < sb) (huu : 0 < uu) (hts : 0 < ts) :
    (-sa) * uu ^ 2 / 2 + sb * (uu ^ 4 + 6 * uu ^ 2 * (sa * (1 + ts) / (3 * sb))) / 4 = sa * ts * uu ^ 2 / 2 + sb * uu ^ 4 / 4 := by
  field_simp
  ring

end DoubleWellLatticeModelTheWell
